# A two-site repulsion without an on-site term violates the self-energy bound

Let one particle sit on either of two sites with probability 1/2, and let particles on different sites repel with strength $w>0$, with no on-site interaction. The indirect energy, which is the mean interaction energy minus the Hartree energy of the mean density, is then $-w/4$. The self-energy bound would require it to be at least minus the self-energy of the density, which is half the on-site interaction strength times the density, summed over the sites. This self-energy is zero here, so the bound fails.

The Lieb–Oxford inequality itself concerns Coulomb repulsion in continuous three-dimensional space and bounds the indirect energy below by a negative constant times $\int\rho^{4/3}$. The counterexample does not contradict it. It shows that a simpler lattice bound fails for some interaction matrices, which matters when such a bound is proposed as a constraint on density functionals for finite lattice models with density-density interactions.

## Ensembles and energies

```lean
import Mathlib

open Matrix Filter Topology

namespace LatticeLiebOxfordCounterexample

noncomputable section

variable {ι κ : Type*} [Fintype ι] [Fintype κ]
```

The file loads the library Mathlib and names two finite types: `ι` labels the sites and `κ` labels the configurations. A function `ι → ℝ` is a vector with one real entry per site.

```lean
/-- Mean occupation of the sites when configuration `n k` has weight `p k`. -/
def density (p : κ → ℝ) (n : κ → ι → ℝ) : ι → ℝ := ∑ k, p k • n k
```

Configuration $k$ has occupation vector $n_k$ and weight $p_k$, and the density is $\rho=\sum_k p_k n_k$. The sign `•` multiplies a vector by a number. For a quantum state, the $p_k$ are the probabilities of finding the occupations $n_k$; a density-density interaction depends on the state only through them.

```lean
/-- Self-energy `∑ W_ii x_i / 2` of an occupation vector. -/
def selfEnergy (W : Matrix ι ι ℝ) (x : ι → ℝ) : ℝ := (∑ i, W i i * x i) / 2
```

The self-energy of an occupation vector $x$ is $S(x)=\tfrac12\sum_i W_{ii}x_i$, where $W$ is the interaction matrix.

```lean
/-- Interaction energy of a configuration, with the self-energy removed. -/
def interactionEnergy (W : Matrix ι ι ℝ) (x : ι → ℝ) : ℝ :=
  (x ⬝ᵥ W *ᵥ x) / 2 - selfEnergy W x
```

Write $Q(x)=x\cdot Wx$, which Lean spells `x ⬝ᵥ W *ᵥ x`. The interaction energy is $\tfrac12Q(x)-S(x)$. Site $i$ contributes $\tfrac12W_{ii}x_i(x_i-1)$, so a lone particle does not interact with itself.

```lean
/-- Indirect energy: the mean interaction energy minus the Hartree energy of the density. -/
def indirectEnergy (W : Matrix ι ι ℝ) (p : κ → ℝ) (n : κ → ι → ℝ) : ℝ :=
  ∑ k, p k * interactionEnergy W (n k) - (density p n ⬝ᵥ W *ᵥ density p n) / 2
```

The indirect energy is
$$I=\sum_k p_k\left(\tfrac12Q(n_k)-S(n_k)\right)-\tfrac12Q(\rho).$$

```lean
/-- The self-energy bound: the indirect energy is at least minus the self-energy
of the density. -/
def SelfEnergyBound (W : Matrix ι ι ℝ) (p : κ → ℝ) (n : κ → ι → ℝ) : Prop :=
  -selfEnergy W (density p n) ≤ indirectEnergy W p n
```

`SelfEnergyBound` is a proposition, a statement that may be true or false: $-S(\rho)\le I$. The definitions do not require $p$ to be a probability distribution; the theorems add what they need as hypotheses.

```lean
/-- Two sites with on-site interaction `U` and inter-site interaction `w`. -/
def dimer (U w : ℝ) : Matrix (Fin 2) (Fin 2) ℝ := !![U, w; w, U]
```

The dimer has on-site interaction $U$ and inter-site interaction $w$. The notation `!![U, w; w, U]` lists the matrix by rows, and `Fin 2` is the type with the two elements 0 and 1.

```lean
/-- The two configurations with one particle, on the first or on the second site. -/
def oneParticle : Fin 2 → Fin 2 → ℝ := ![![1, 0], ![0, 1]]
```

These are the configurations $(1,0)$ and $(0,1)$.

## The indirect energy as a pair average

```lean
lemma density_dotProduct (p : κ → ℝ) (n : κ → ι → ℝ) (y : ι → ℝ) :
    density p n ⬝ᵥ y = ∑ k, p k * (n k ⬝ᵥ y) := by
  simp [density, sum_dotProduct, smul_dotProduct]
```

For any vector $y$, $\rho\cdot y=\sum_k p_k\,(n_k\cdot y)$.

```lean
lemma dotProduct_density (W : Matrix ι ι ℝ) (p : κ → ℝ) (n : κ → ι → ℝ) (x : ι → ℝ) :
    x ⬝ᵥ W *ᵥ density p n = ∑ k, p k * (x ⬝ᵥ W *ᵥ n k) := by
  rw [Matrix.dotProduct_mulVec, dotProduct_comm, density_dotProduct]
  refine Finset.sum_congr rfl fun k _ => ?_
  rw [Matrix.dotProduct_mulVec, dotProduct_comm]
```

Likewise $x\cdot W\rho=\sum_k p_k\,(x\cdot Wn_k)$. The proof moves $W$ to the left factor and applies the previous lemma.

```lean
lemma form_sub_comm (W : Matrix ι ι ℝ) (x y : ι → ℝ) :
    (x - y) ⬝ᵥ W *ᵥ (x - y) = (y - x) ⬝ᵥ W *ᵥ (y - x) := by
  rw [← neg_sub y x, Matrix.mulVec_neg, neg_dotProduct, dotProduct_neg, neg_neg]
```

Reversing a difference leaves the form unchanged: $Q(x-y)=Q(y-x)$.

```lean
/-- Indirect energy plus self-energy is one quarter of the interaction form of the difference
of two configurations, averaged over independent pairs. -/
theorem indirect_add_self (W : Matrix ι ι ℝ) (p : κ → ℝ) (n : κ → ι → ℝ)
    (hp : ∑ k, p k = 1) :
    indirectEnergy W p n + selfEnergy W (density p n) =
      1 / 4 * ∑ k, p k * ∑ l, p l * ((n k - n l) ⬝ᵥ W *ᵥ (n k - n l)) := by
  set E := ∑ k, p k * (n k ⬝ᵥ W *ᵥ n k) with hE
  -- average over the second configuration
  have inner_avg : ∀ k, ∑ l, p l * ((n k - n l) ⬝ᵥ W *ᵥ (n k - n l)) =
      n k ⬝ᵥ W *ᵥ n k - n k ⬝ᵥ W *ᵥ density p n - density p n ⬝ᵥ W *ᵥ n k + E := by
    intro k
    have h : ∀ l, p l * ((n k - n l) ⬝ᵥ W *ᵥ (n k - n l)) =
        p l * (n k ⬝ᵥ W *ᵥ n k) - p l * (n k ⬝ᵥ W *ᵥ n l)
          - p l * (n l ⬝ᵥ W *ᵥ n k) + p l * (n l ⬝ᵥ W *ᵥ n l) := by
      intro l
      simp only [Matrix.mulVec_sub, sub_dotProduct, dotProduct_sub]
      ring
    rw [Finset.sum_congr rfl fun l _ => h l, Finset.sum_add_distrib, Finset.sum_sub_distrib,
      Finset.sum_sub_distrib, ← Finset.sum_mul, hp, one_mul, dotProduct_density,
      density_dotProduct]
  -- average over the first configuration
  have outer_avg : ∑ k, p k * (n k ⬝ᵥ W *ᵥ n k - n k ⬝ᵥ W *ᵥ density p n
      - density p n ⬝ᵥ W *ᵥ n k + E) = 2 * E - 2 * (density p n ⬝ᵥ W *ᵥ density p n) := by
    have h1 := density_dotProduct p n (W *ᵥ density p n)
    have h2 := dotProduct_density W p n (density p n)
    simp only [mul_add, mul_sub, Finset.sum_add_distrib, Finset.sum_sub_distrib]
    rw [← h1, ← h2, ← Finset.sum_mul, hp, ← hE]
    ring
  -- the self-energy is linear in the occupations
  have self_avg : ∑ k, p k * selfEnergy W (n k) = selfEnergy W (density p n) := by
    simp only [selfEnergy, density, Finset.sum_apply, Pi.smul_apply, smul_eq_mul,
      Finset.mul_sum, Finset.sum_div]
    rw [Finset.sum_comm]
    exact Finset.sum_congr rfl fun i _ => Finset.sum_congr rfl fun k _ => by ring
  have mean : ∑ k, p k * interactionEnergy W (n k) =
      E / 2 - selfEnergy W (density p n) := by
    rw [← self_avg, hE, Finset.sum_div, ← Finset.sum_sub_distrib]
    exact Finset.sum_congr rfl fun k _ => by rw [interactionEnergy]; ring
  rw [Finset.sum_congr rfl fun k _ => by rw [inner_avg k], outer_avg, indirectEnergy, mean]
  ring
```

If the weights sum to 1, then
$$I+S(\rho)=\tfrac14\sum_{k,l}p_kp_l\,Q(n_k-n_l).$$
Neither symmetry of $W$ nor positivity of the weights is needed.

By hand, set $E=\sum_k p_kQ(n_k)$ and expand
$$Q(n_k-n_l)=Q(n_k)-n_k\cdot Wn_l-n_l\cdot Wn_k+Q(n_l).$$
Averaging over $l$ gives $Q(n_k)-n_k\cdot W\rho-\rho\cdot Wn_k+E$, which is `inner_avg`. Averaging over $k$ gives $E-Q(\rho)-Q(\rho)+E=2E-2Q(\rho)$, which is `outer_avg`. The right-hand side of the theorem is therefore $\tfrac12(E-Q(\rho))$.

On the left, $S$ is linear, so $\sum_kp_kS(n_k)=S(\rho)$; this is `self_avg`. Hence the mean interaction energy is $\tfrac12E-S(\rho)$, as `mean` states, and
$$I+S(\rho)=\tfrac12E-S(\rho)-\tfrac12Q(\rho)+S(\rho)=\tfrac12(E-Q(\rho)).$$
The last `ring`, a tactic for polynomial identities, compares the two sides.

## Which interactions obey the bound

```lean
/-- For a given finite list of configurations, the self-energy bound holds for all probabilities
exactly when the interaction form is non-negative on differences of two configurations. -/
theorem bound_iff_differences (W : Matrix ι ι ℝ) (n : κ → ι → ℝ) :
    (∀ p : κ → ℝ, (∀ k, 0 ≤ p k) → ∑ k, p k = 1 → SelfEnergyBound W p n) ↔
      ∀ k l, 0 ≤ (n k - n l) ⬝ᵥ W *ᵥ (n k - n l) := by
  classical
  constructor
  · intro h k l
    -- test the bound on the equal mixture of configurations k and l
    let q : κ → ℝ := fun j => (if j = k then 1 / 2 else 0) + (if j = l then 1 / 2 else 0)
    have key : ∀ f : κ → ℝ, ∑ j, q j * f j = 1 / 2 * f k + 1 / 2 * f l := by
      intro f
      simp [q, add_mul, Finset.sum_add_distrib]
    have hq : ∑ j, q j = 1 := by
      have := key fun _ => 1
      simp only [mul_one] at this
      rw [this]
      norm_num
    have hb := h q (fun j => by dsimp only [q]; split_ifs <;> norm_num) hq
    have e := indirect_add_self W q n hq
    rw [key, key, key, form_sub_comm W (n l) (n k)] at e
    simp only [sub_self, zero_dotProduct] at e
    unfold SelfEnergyBound at hb
    linarith
  · intro h p hp hs
    have e := indirect_add_self W p n hs
    have : 0 ≤ ∑ k, p k * ∑ l, p l * ((n k - n l) ⬝ᵥ W *ᵥ (n k - n l)) :=
      Finset.sum_nonneg fun k _ => mul_nonneg (hp k) <|
        Finset.sum_nonneg fun l _ => mul_nonneg (hp l) (h k l)
    unfold SelfEnergyBound
    linarith
```

Fix a finite list of configurations. The bound holds for every probability distribution on the list exactly when $Q(n_k-n_l)\ge0$ for all $k,l$.

If all these values are non-negative, the pair average is a sum of non-negative terms, so $I+S(\rho)\ge0$. This is the second half of the proof.

For the converse, give $k$ and $l$ weight 1/2 each. The terms with equal indices vanish and the two mixed terms agree, so
$$I+S(\rho)=\tfrac14\cdot2\cdot\tfrac14\,Q(n_k-n_l)=\tfrac18Q(n_k-n_l).$$
The bound makes the left side non-negative, hence also $Q(n_k-n_l)$. In Lean the mixture is `q`, written as a sum of two terms so that it also covers $k=l$, where the whole weight falls on one configuration. The statement `key` evaluates averages over `q`, and `linarith` finishes the linear inequality.

The same argument gives a neighbouring result for fixed particle number. If all configurations contain the same number of particles, the entries of each difference sum to zero. It is then enough that $Q$ be non-negative on vectors with zero sum, a weaker condition than positive semidefiniteness.

## The dimer

```lean
/-- On the dimer, the equal mixture of the two one-particle configurations has indirect energy
`-(U + w)/4` and self-energy `U/2`, and it obeys the bound exactly when `w ≤ U`. -/
theorem dimer_bound_iff (U w : ℝ) :
    indirectEnergy (dimer U w) ![1 / 2, 1 / 2] oneParticle = -(U + w) / 4 ∧
    selfEnergy (dimer U w) (density ![1 / 2, 1 / 2] oneParticle) = U / 2 ∧
    (SelfEnergyBound (dimer U w) ![1 / 2, 1 / 2] oneParticle ↔ w ≤ U) := by
  have h1 : indirectEnergy (dimer U w) ![1 / 2, 1 / 2] oneParticle = -(U + w) / 4 := by
    simp [indirectEnergy, interactionEnergy, selfEnergy, density, dimer, oneParticle,
      Matrix.mulVec, dotProduct, Fin.sum_univ_two]
    ring
  have h2 : selfEnergy (dimer U w) (density ![1 / 2, 1 / 2] oneParticle) = U / 2 := by
    simp [selfEnergy, density, dimer, oneParticle, Fin.sum_univ_two]
    ring
  refine ⟨h1, h2, ?_⟩
  rw [SelfEnergyBound, h1, h2]
  constructor <;> intro h <;> linarith
```

Here $\rho=(\tfrac12,\tfrac12)$. Each configuration holds one particle and has zero interaction energy, while the Hartree energy is
$$\tfrac12Q(\rho)=\tfrac12\cdot\tfrac14(2U+2w)=\frac{U+w}{4}.$$
Thus $I=-(U+w)/4$, and $S(\rho)=\tfrac12(\tfrac U2+\tfrac U2)=U/2$. The bound reads $-U/2\le-(U+w)/4$, which is equivalent to $w\le U$. Lean obtains the two values by unfolding the definitions with `simp` and then settles the inequality with `linarith`.

One electron shared equally between the two sites, as in a bonding orbital, has these occupation probabilities. Its indirect energy only cancels the spurious Hartree repulsion of the electron with itself.

```lean
/-- Without on-site interaction and with `w > 0`, the equal mixture has indirect energy `-w/4`
and zero self-energy, and the self-energy bound fails. -/
theorem lieb_oxford_counterexample (w : ℝ) (hw : 0 < w) :
    indirectEnergy (dimer 0 w) ![1 / 2, 1 / 2] oneParticle = -w / 4 ∧
    selfEnergy (dimer 0 w) (density ![1 / 2, 1 / 2] oneParticle) = 0 ∧
    ¬ SelfEnergyBound (dimer 0 w) ![1 / 2, 1 / 2] oneParticle := by
  obtain ⟨h1, h2, h3⟩ := dimer_bound_iff 0 w
  exact ⟨by rw [h1, zero_add], by rw [h2, zero_div], fun h => not_le_of_gt hw (h3.1 h)⟩
```

Setting $U=0$ gives the counterexample: $I=-w/4$, $S(\rho)=0$, and the bound fails. The name of the theorem refers to the self-energy bound as a lattice analogue of the Lieb–Oxford inequality, not to that inequality itself. The hypothesis `hw` says that the inter-site interaction is repulsive. The proof specialises the previous theorem: the bound would imply $w\le0$, contrary to `hw`. In terms of the form, $Q(1,-1)=-2w$ is negative, so $W$ is not positive semidefinite.

## Indefinite interactions and the allowed occupations

```lean
/-- With occupations 0 and 1 only, a two-site interaction that is negative in some direction
can still obey the self-energy bound for every probability. -/
theorem indefinite_but_bounded :
    (![3, -1] : Fin 2 → ℝ) ⬝ᵥ !![1, 3; 3, 5] *ᵥ ![3, -1] < 0 ∧
    ∀ p : Fin 4 → ℝ, (∀ k, 0 ≤ p k) → ∑ k, p k = 1 →
      SelfEnergyBound !![1, 3; 3, 5] p ![![0, 0], ![1, 0], ![0, 1], ![1, 1]] := by
  constructor
  · norm_num [Matrix.mulVec, dotProduct, Fin.sum_univ_two]
  · rw [bound_iff_differences]
    intro k l
    fin_cases k <;> fin_cases l <;>
      norm_num [Matrix.mulVec, dotProduct, Fin.sum_univ_two]
```

A negative direction of $W$ need not be visible to the configurations. For
$$W=\begin{pmatrix}1&3\\3&5\end{pmatrix}$$
one finds $Q(3,-1)=9-18+5=-4$. With occupations 0 and 1, however, the non-zero differences are, up to sign, $(1,0)$, $(0,1)$, $(1,1)$ and $(1,-1)$, with $Q$ equal to 1, 5, 12 and 0. The bound therefore holds for every probability distribution on the four configurations. The proof applies the difference criterion and lets `fin_cases` run through all sixteen pairs.

```lean
lemma exists_integer_direction (W : Matrix ι ι ℝ) (x : ι → ℝ) (hx : x ⬝ᵥ W *ᵥ x < 0) :
    ∃ d : ι → ℤ, (fun i => (d i : ℝ)) ⬝ᵥ W *ᵥ (fun i => (d i : ℝ)) < 0 := by
  have hc : Continuous fun y : ι → ℝ => y ⬝ᵥ W *ᵥ y := by
    simp only [dotProduct, Matrix.mulVec]
    fun_prop
  -- rational vectors with common denominator N + 1 converge to x
  have ht : Tendsto (fun N : ℕ => fun i => (⌊((N : ℝ) + 1) * x i⌋ : ℝ) / ((N : ℝ) + 1))
      atTop (𝓝 x) := by
    refine tendsto_pi_nhds.2 fun i => ?_
    have hl := (tendsto_const_nhds (x := x i)).sub
      (tendsto_one_div_add_atTop_nhds_zero_nat (𝕜 := ℝ))
    rw [sub_zero] at hl
    refine tendsto_of_tendsto_of_tendsto_of_le_of_le hl tendsto_const_nhds ?_ ?_
    · intro N
      have hM : (0 : ℝ) < (N : ℝ) + 1 := by positivity
      have e : (x i - 1 / ((N : ℝ) + 1)) * ((N : ℝ) + 1) = ((N : ℝ) + 1) * x i - 1 := by
        field_simp
      refine (le_div_iff₀ hM).2 ?_
      linarith [Int.lt_floor_add_one (((N : ℝ) + 1) * x i)]
    · intro N
      have hM : (0 : ℝ) < (N : ℝ) + 1 := by positivity
      refine (div_le_iff₀ hM).2 ?_
      linarith [Int.floor_le (((N : ℝ) + 1) * x i)]
  obtain ⟨N, hN⟩ := (((hc.tendsto x).comp ht).eventually_lt_const hx).exists
  have hM : (0 : ℝ) < (N : ℝ) + 1 := by positivity
  have e : (fun i => (⌊((N : ℝ) + 1) * x i⌋ : ℝ)) =
      ((N : ℝ) + 1) • (fun i => (⌊((N : ℝ) + 1) * x i⌋ : ℝ) / ((N : ℝ) + 1)) := by
    funext i
    simp only [Pi.smul_apply, smul_eq_mul]
    field_simp
  have key : (fun i => (⌊((N : ℝ) + 1) * x i⌋ : ℝ)) ⬝ᵥ
      W *ᵥ (fun i => (⌊((N : ℝ) + 1) * x i⌋ : ℝ)) < 0 := by
    rw [e, Matrix.mulVec_smul, smul_dotProduct, dotProduct_smul, smul_eq_mul, smul_eq_mul]
    exact mul_neg_of_pos_of_neg hM (mul_neg_of_pos_of_neg hM hN)
  exact ⟨fun i => ⌊((N : ℝ) + 1) * x i⌋, key⟩
```

If $Q(x)<0$ for some real vector $x$, then $Q(d)<0$ for some integer vector $d$. For a natural number $N$, consider the vector with entries $\lfloor(N+1)x_i\rfloor/(N+1)$. Each entry lies between $x_i-1/(N+1)$ and $x_i$, so the vectors converge to $x$; this is `ht`. Since $Q$ is continuous (`hc`), it is negative on one of them. Multiplying that vector by $N+1$ makes it an integer vector and multiplies $Q$ by $(N+1)^2>0$, so the sign survives.

```lean
/-- If the interaction form is negative in some direction, then the equal mixture of two
suitable configurations with natural-number occupations violates the self-energy bound. -/
theorem violation_of_negative_direction (W : Matrix ι ι ℝ) (x : ι → ℝ)
    (hx : x ⬝ᵥ W *ᵥ x < 0) :
    ∃ a b : ι → ℕ, ¬ SelfEnergyBound W ![1 / 2, 1 / 2]
      ![fun i => (a i : ℝ), fun i => (b i : ℝ)] := by
  obtain ⟨d, hd⟩ := exists_integer_direction W x hx
  -- split the integer direction into a difference of two occupation vectors
  have hs : ∀ i, ∃ a b : ℕ, (d i : ℝ) = (a : ℝ) - (b : ℝ) := by
    intro i
    obtain ⟨a, b, h⟩ : ∃ a b : ℕ, d i = (a : ℤ) - (b : ℤ) :=
      ⟨(d i).toNat, (-d i).toNat, by omega⟩
    exact ⟨a, b, by simp [h]⟩
  choose a b hab using hs
  refine ⟨a, b, fun hb => ?_⟩
  have hdiff : (fun i => (d i : ℝ)) = (fun i => (a i : ℝ)) - (fun i => (b i : ℝ)) :=
    funext hab
  rw [hdiff] at hd
  have e := indirect_add_self W ![1 / 2, 1 / 2]
    ![fun i => (a i : ℝ), fun i => (b i : ℝ)] (by norm_num [Fin.sum_univ_two])
  simp only [Fin.sum_univ_two, Matrix.cons_val_zero, Matrix.cons_val_one,
    sub_self, zero_dotProduct] at e
  rw [form_sub_comm W (fun i => (b i : ℝ)) (fun i => (a i : ℝ))] at e
  unfold SelfEnergyBound at hb
  linarith

end

end LatticeLiebOxfordCounterexample
```

Once arbitrary natural-number occupations are allowed, every negative direction produces a violation. Take the integer vector $d$ from the lemma and put $a_i=\max(d_i,0)$ and $b_i=\max(-d_i,0)$, so that $d=a-b$. In Lean, `toNat` performs this truncation and `choose` collects the site-by-site values into two vectors. For the equal mixture of $a$ and $b$, the pair identity gives
$$I+S(\rho)=\tfrac18Q(a-b)=\tfrac18Q(d)<0,$$
which contradicts the bound.

The theorem sets no limit on the occupations, and $a$ and $b$ may contain different numbers of particles. It therefore suits bosons in an ensemble of varying particle number; for electrons, whose site occupations are limited, the criterion on differences is the one to apply.

```lean
#print axioms LatticeLiebOxfordCounterexample.lieb_oxford_counterexample
#print axioms LatticeLiebOxfordCounterexample.indefinite_but_bounded
#print axioms LatticeLiebOxfordCounterexample.violation_of_negative_direction
```

```
'LatticeLiebOxfordCounterexample.lieb_oxford_counterexample' depends on axioms: [propext, Classical.choice, Quot.sound]
'LatticeLiebOxfordCounterexample.indefinite_but_bounded' depends on axioms: [propext, Classical.choice, Quot.sound]
'LatticeLiebOxfordCounterexample.violation_of_negative_direction' depends on axioms: [propext, Classical.choice, Quot.sound]
```
